import Mathlib

/-!
# Strain and interface energy of an oxide precipitate in silicon

A spherical oxide nucleus of undeformed radius a sits in an infinite silicon crystal. Both are isotropic and linearly elastic, and displacement and traction are continuous at the interface.

G0 is the crystal's shear modulus, B the oxide's bulk modulus, dl the oxide's stress-free linear misfit strain. At distance y from the centre, the crystal has radial displacement um and elastic energy density wm. The interface displacement divided by a is e1 for a trial value and es at equilibrium. At y = a, dumq is the derivative of the crystal's displacement with respect to y, and wmq its energy density.

Per oxide unit formed, D is the chemical free energy released and Om the undeformed lattice volume taken over. sg is the interface free energy per undeformed area, el the total elastic energy per undeformed nucleus volume, and rcs the critical radius if D > el·Om.
-/

open Real

namespace StrainAndInterfaceEnergyOfAn

/-- The radial displacement e1·a³/y² in the crystal produces no volume strain: the radial strain and the two tangential strains add up to zero. -/
theorem crystal_dilatation_eq_zero (a y e1 um : ℝ) (ha : 0 < a) (hy : 0 < y) (he1 : 0 < e1) (eum : um = e1 * a ^ 3 / y ^ 2) :
    deriv (fun y ↦ e1 * a ^ 3 / y ^ 2) y + 2 * um / y = 0 := by
  subst eum
  have hder : HasDerivAt (fun y ↦ e1 * a ^ 3 / y ^ 2) _ y :=
    (hasDerivAt_const _ (e1 * a ^ 3)).fun_div ((hasDerivAt_id' _).fun_pow 2) (by positivity)
  rw [hder.deriv]
  field_simp
  ring

/-- For the displacement e1·a³/y², the elastic energy density in the crystal, G0 times the sum of the squared principal strains, is 6·G0·e1²·a⁶/y⁶. -/
theorem crystal_elastic_energy_density (a y G0 e1 um wm : ℝ) (ha : 0 < a) (hy : 0 < y) (hG0 : 0 < G0) (he1 : 0 < e1)
    (eum : um = e1 * a ^ 3 / y ^ 2)
    (ewm : wm = G0 * ((deriv (fun y ↦ e1 * a ^ 3 / y ^ 2) y) ^ 2 + 2 * (um / y) ^ 2)) :
    wm = 6 * G0 * e1 ^ 2 * a ^ 6 / y ^ 6 := by
  subst ewm eum
  have hder : HasDerivAt (fun y ↦ e1 * a ^ 3 / y ^ 2) _ y :=
    (hasDerivAt_const _ (e1 * a ^ 3)).fun_div ((hasDerivAt_id' _).fun_pow 2) (by positivity)
  rw [hder.deriv]
  field_simp
  ring

/-- At the interface strain es = dl/(1 + 4·G0/(3·B)), the pressure in the compressed oxide, 3·B·(dl − es), equals the compressive radial stress 4·G0·es in the crystal at the interface. -/
theorem interface_traction_balance (G0 B dl es : ℝ) (hG0 : 0 < G0) (hB : 0 < B) (hdl : 0 < dl)
    (ees : es = dl / (1 + 4 * G0 / (3 * B))) :
    3 * B * (dl - es) = 4 * G0 * es := by
  subst ees
  field_simp
  ring

/-- At the interface strain es, the elastic energies of oxide and crystal, taken per undeformed volume of the nucleus, add up to 6·G0·dl·es. -/
theorem total_elastic_energy_per_nucleus_volume (G0 B dl es : ℝ) (hG0 : 0 < G0) (hB : 0 < B) (hdl : 0 < dl)
    (ees : es = dl / (1 + 4 * G0 / (3 * B))) :
    9 * B * (dl - es) ^ 2 / 2 + 6 * G0 * es ^ 2 = 6 * G0 * dl * es := by
  subst ees
  field_simp
  ring

/-- At the radius rcs = 2·sg·Om/(D − el·Om), the free energy of the nucleus, made up of its interface, chemical and elastic parts, is 4π·sg·rcs²/3. -/
theorem nucleation_free_energy_at_critical_radius (sg Om D el rcs : ℝ) (hsg : 0 < sg) (hOm : 0 < Om) (hD : 0 < D) (hel : 0 < el)
    (hne : D - el * Om ≠ 0) (ercs : rcs = 2 * sg * Om / (D - el * Om)) :
    4 * π * rcs ^ 2 * sg - 4 * π * rcs ^ 3 / (3 * Om) * (D - el * Om) = 4 * π * sg * rcs ^ 2 / 3 := by
  subst ercs
  field_simp
  ring

/-- The jump in elastic energy density from crystal to oxide, minus the radial stress times the jump in displacement gradient, is 6·G0·dl·es at the interface. This is the elastic energy required per undeformed volume transformed as the interface advances. -/
theorem elastic_load_on_advancing_interface (a G0 B dl dumq es wmq : ℝ) (ha : 0 < a) (hG0 : 0 < G0) (hB : 0 < B) (hdl : 0 < dl)
    (edumq : dumq = deriv (fun y ↦ dl / (1 + 4 * G0 / (3 * B)) * a ^ 3 / y ^ 2) a)
    (ees : es = dl / (1 + 4 * G0 / (3 * B)))
    (ewmq : wmq = G0 * ((deriv (fun y ↦ dl / (1 + 4 * G0 / (3 * B)) * a ^ 3 / y ^ 2) a) ^ 2 + 2 * (dl / (1 + 4 * G0 / (3 * B)) * a ^ 3 / a ^ 2 / a) ^ 2)) :
    9 * B * (dl - es) ^ 2 / 2 - wmq + 4 * G0 * es * (es - dumq) = 6 * G0 * dl * es := by
  subst ewmq ees edumq
  have hder : HasDerivAt (fun y ↦ dl / (1 + 4 * G0 / (3 * B)) * a ^ 3 / y ^ 2) _ a :=
    (hasDerivAt_const _ (dl / (1 + 4 * G0 / (3 * B)) * a ^ 3)).fun_div ((hasDerivAt_id' _).fun_pow 2) (by positivity)
  rw [hder.deriv]
  field_simp
  ring

/-- The derivative of a sphere's area with respect to its radius a, divided by the area, is 2/a. -/
theorem relative_area_growth_of_sphere (a : ℝ) (ha : 0 < a) :
    deriv (fun a ↦ 4 * π * a ^ 2) a / (4 * π * a ^ 2) = 2 / a := by
  have hder : HasDerivAt (fun a ↦ 4 * π * a ^ 2) _ a :=
    ((hasDerivAt_id' _).fun_pow 2).const_mul (4 * π)
  rw [hder.deriv]
  field_simp
  ring

end StrainAndInterfaceEnergyOfAn
